import Mathlib

/-!
# Fluorine diffusion through a planar film: boundary conditions of the transformed profiles and reservoir modes

Fluorine diffuses with constant diffusivity D through an initially empty film of thickness h on a fluorinated wall. Position is xi = x/h (0 at the wall, 1 at the outer face), time is tau = Dt/h², and u = C/C₀ is concentration relative to its initial wall value. The Laplace transform of u in tau is û, with Laplace variable s = p².

A constant source holds u = 1 at the wall. The outer face is either held at zero concentration or empties slowly with flux kC, where k is the removal velocity and Bn = kh/D the Biot number.

A wall that runs down is a well-mixed reservoir with initial inventory M₀ per area. Its balance is ∂u/∂tau = ε·∂u/∂xi at the wall, with ε = C₀h/M₀, and lam is a mode's dimensionless wavenumber. The quantities p, Bn, tau and lam are positive.
-/

open Real

namespace FluorineDiffusionThroughAPlanarFilm

/-- For an outer face held at zero, the transformed profile û = sinh(p(1 − xi))/(p² sinh p) equals 1/p² at the wall, the transform of the constant concentration u = 1. -/
theorem transformed_profile_wall_value (p : ℝ) (hp : 0 < p) :
    sinh (p * (1 - 0)) / (p ^ 2 * sinh p) = 1 / p ^ 2 := by
  field_simp
  ring

/-- The transformed profile û = sinh(p(1 − xi))/(p² sinh p) is zero at the outer face xi = 1. -/
theorem transformed_profile_vanishes_at_outer_face (p : ℝ) (hp : 0 < p) :
    sinh (p * (1 - 1)) / (p ^ 2 * sinh p) = 0 := by
  norm_num

/-- For a slowly emptying outer face, the transformed profile û = [cosh(p(1 − xi)) + (Bn/p) sinh(p(1 − xi))]/[p²(cosh p + (Bn/p) sinh p)] equals 1/p² at the wall. -/
theorem slow_removal_profile_wall_value (p Bn : ℝ) (hp : 0 < p) (hBn : 0 < Bn) :
    (cosh (p * (1 - 0)) + Bn * sinh (p * (1 - 0)) / p) / (p ^ 2 * (cosh p + Bn * sinh p / p)) = 1 / p ^ 2 := by
  field_simp
  ring

/-- The transformed profile for slow removal satisfies −∂û/∂xi = Bn·û at xi = 1: the transformed dimensionless flux leaving the film equals the Biot number times the transformed concentration there. -/
theorem slow_removal_profile_outer_flux_condition (p Bn : ℝ) (hp : 0 < p) (hBn : 0 < Bn) :
    -deriv (fun xi ↦ (cosh (p * (1 - xi)) + Bn * sinh (p * (1 - xi)) / p) / (p ^ 2 * (cosh p + Bn * sinh p / p))) 1 = Bn * ((cosh (p * (1 - 1)) + Bn * sinh (p * (1 - 1)) / p) / (p ^ 2 * (cosh p + Bn * sinh p / p))) := by
  have hder : HasDerivAt (fun xi ↦ (cosh (p * (1 - xi)) + Bn * sinh (p * (1 - xi)) / p) / (p ^ 2 * (cosh p + Bn * sinh p / p))) _ 1 :=
    ((((hasDerivAt_id' _).const_sub 1).const_mul p).cosh.fun_add (((((hasDerivAt_id' _).const_sub 1).const_mul p).sinh.const_mul Bn).div_const p)).div_const (p ^ 2 * (cosh p + Bn * sinh p / p))
  rw [hder.deriv]
  simp only [Real.sinh_eq, Real.cosh_eq, Real.tanh_eq_sinh_div_cosh]
  field_simp
  ring

/-- At the wall, the mode u = sin(lam(1 − xi))·exp(−lam²·tau) satisfies (∂u/∂tau)·cos(lam) = lam·sin(lam)·∂u/∂xi. For cos(lam) ≠ 0 this is the reservoir balance with ε = lam·tan(lam). -/
theorem reservoir_mode_wall_relation (tau lam : ℝ) (htau : 0 < tau) (hlam : 0 < lam) :
    deriv (fun tau ↦ sin (lam * (1 - 0)) * exp ((-lam ^ 2) * tau)) tau * cos lam = lam * sin lam * deriv (fun xi ↦ sin (lam * (1 - xi)) * exp ((-lam ^ 2) * tau)) 0 := by
  have hder1 : HasDerivAt (fun tau ↦ sin (lam * (1 - 0)) * exp ((-lam ^ 2) * tau)) _ tau :=
    ((hasDerivAt_id' _).const_mul (-lam ^ 2)).exp.const_mul (sin (lam * (1 - 0)))
  have hder2 : HasDerivAt (fun xi ↦ sin (lam * (1 - xi)) * exp ((-lam ^ 2) * tau)) _ 0 :=
    (((hasDerivAt_id' _).const_sub 1).const_mul lam).sin.mul_const (exp ((-lam ^ 2) * tau))
  rw [hder1.deriv, hder2.deriv]
  ring

end FluorineDiffusionThroughAPlanarFilm
